import Mathlib

/-!
# Lateral error of the Robin condition for a thin gate insulator

A charge-free plane insulator fills 0 < y < d between a semiconductor (y < 0) and an equipotential gate. The potential has a component that varies sinusoidally along the interface with wave number k; its amplitude is a at the interface y = 0 and a·sinh(k(d − y))/sinh(kd) in the insulator. The absolute permittivities of semiconductor and insulator are es and ei.

The flux response is the normal displacement into the insulator per unit interface amplitude. It is ei·k·coth(kd) for the full insulator and ei/d under the Robin condition, which neglects lateral variation in the insulator. For the error of the interface amplitude, the semiconductor is a half-space with prescribed charge and no mobile charge, and the interface carries no charge. The interface amplitude is then inversely proportional to es·k plus the flux response.
-/

open Real

namespace LateralErrorOfTheRobinCondition

/-- At the interface y = 0, the potential amplitude in the insulator equals a. -/
theorem potential_amplitude_at_interface (k d a : ℝ) (hk : 0 < k) (hd : 0 < d) (ha : 0 < a) :
    a * sinh (k * (d - 0)) / sinh (k * d) = a := by
  field_simp
  ring

/-- At the gate y = d, the amplitude of the laterally varying potential is zero. -/
theorem potential_amplitude_vanishes_at_gate (k d a : ℝ) (hk : 0 < k) (hd : 0 < d) (ha : 0 < a) :
    a * sinh (k * (d - d)) / sinh (k * d) = 0 := by
  norm_num

/-- The negative derivative of the insulator's potential amplitude with respect to y, taken at the interface y = 0, is a·k·coth(kd). -/
theorem neg_deriv_potential_amplitude_at_interface (k d a : ℝ) (hk : 0 < k) (hd : 0 < d) (ha : 0 < a) :
    -deriv (fun y ↦ a * sinh (k * (d - y)) / sinh (k * d)) 0 = a * k * cosh (k * d) / sinh (k * d) := by
  have hder : HasDerivAt (fun y ↦ a * sinh (k * (d - y)) / sinh (k * d)) _ 0 :=
    ((((hasDerivAt_id' _).const_sub d).const_mul k).sinh.const_mul a).div_const (sinh (k * d))
  rw [hder.deriv]
  ring

/-- The relative error of the interface amplitude under the Robin condition, measured against the amplitude with the full insulator, equals (kd·coth(kd) − 1)/(1 + es·k·d/ei). -/
theorem robin_relative_error_of_interface_amplitude (k d es ei : ℝ) (hk : 0 < k) (hd : 0 < d) (hes : 0 < es) (hei : 0 < ei) :
    (es * k + ei * k * cosh (k * d) / sinh (k * d)) / (es * k + ei / d) - 1 = (k * d * cosh (k * d) / sinh (k * d) - 1) / (1 + es * k * d / ei) := by
  field_simp
  ring

end LateralErrorOfTheRobinCondition
